import Mathlib

/-!
# A two-level exciton coupled to lattice modes: Bloch-sphere dynamics and the quantum population

An exciton has a bright level lying Δ > 0 above a dark level, mixed by classical harmonic lattice modes. Mode j has mass Mj, angular frequency wj, coupling constant cj and coordinate q. A trajectory method replaces the Pauli vector by 2r·n, where r is the Bloch-sphere radius (1/2 for Ehrenfest dynamics, √3/2 for spin mapping). The unit vector n has azimuth ph and components nx = √(1 − nz²)·cos ph, ny = √(1 − nz²)·sin ph and nz.

The energy is the harmonic lattice energy plus r·B·n, with B = (Bx, 0, Bz), Bx = 2Σ cj·q summed over modes, and Bz = Δ. The variables ph and J = hb·r·nz are canonically conjugate; hb is ħ.

At temperature T, x = Δ/(k_B·T). For vanishing coupling, the quantum Boltzmann population of the bright level is P_Q = 1/(exp x + 1).
-/

open Real

namespace ATwoLevelExcitonCoupledTo

/-- For positive r, Bx, Bz, hb and nz, minus the derivative of the energy r·B·n with respect to the azimuth ph, divided by hb·r, equals Bx·ny/hb. This is the z component of the precession term (B × n)/hb. -/
theorem hamilton_rate_of_nz_eq_precession_term (r Bx Bz hb ph nz : ℝ) (hr : 0 < r) (hBx : 0 < Bx) (hBz : 0 < Bz) (hhb : 0 < hb)
    (hnz : 0 < nz) :
    (-deriv (fun ph ↦ r * (Bx * √(1 - nz ^ 2) * cos ph + Bz * nz)) ph) / (hb * r) = Bx * √(1 - nz ^ 2) * sin ph / hb := by
  have hder : HasDerivAt (fun ph ↦ r * (Bx * √(1 - nz ^ 2) * cos ph + Bz * nz)) _ ph :=
    (((hasDerivAt_id' _).cos.const_mul (Bx * √(1 - nz ^ 2))).add_const (Bz * nz)).const_mul r
  rw [hder.deriv]
  field_simp

/-- The harmonic potential of one mode plus its coupling energy 2·r·nx·cj·q equals the same harmonic potential in the shifted coordinate q + 2·r·nx·cj/(Mj·wj²), minus 4·r²·nx²·cj²/(2·Mj·wj²). -/
theorem mode_energy_complete_square (r Mj wj cj q nx : ℝ) (hr : 0 < r) (hMj : 0 < Mj) (hwj : 0 < wj) (hcj : 0 < cj) :
    Mj * wj ^ 2 * q ^ 2 / 2 + 2 * r * nx * cj * q = Mj * wj ^ 2 * (q + 2 * r * nx * cj / (Mj * wj ^ 2)) ^ 2 / 2 - 4 * r ^ 2 * nx ^ 2 * cj ^ 2 / (2 * Mj * wj ^ 2) := by
  field_simp
  ring

/-- For x > 0, the quantum bright population satisfies x·dP_Q/dx = −x·P_Q·(1 − P_Q). The left side is its derivative with respect to the logarithm of the gap at fixed temperature. -/
theorem quantum_population_derivative_wrt_log_gap (x : ℝ) (hx : 0 < x) :
    x * deriv (fun x ↦ 1 / (exp x + 1)) x = (-x) * (1 / (exp x + 1)) * (1 - 1 / (exp x + 1)) := by
  have hder : HasDerivAt (fun x ↦ 1 / (exp x + 1)) _ x :=
    (hasDerivAt_const _ 1).fun_div ((hasDerivAt_id' _).exp.add_const 1) (by positivity)
  rw [hder.deriv]
  field_simp
  ring

end ATwoLevelExcitonCoupledTo
